import Mathlib

/-!
# Elastic cost of adding Sn to a strained GeSn film on Ge

A GeSn film grows along [001] on Ge of lattice parameter a₀. It is cubic, linearly elastic, clamped in-plane and stress-free vertically, with composition-independent elastic constants and atomic volume. The in-plane lattice parameter a∥ stays fixed while a surface atom is exchanged.

Ca and Cb are the elastic constants C₁₁ and C₁₂, Ms the biaxial modulus, Vs the volume per atom. es is the elastic strain along each in-plane axis, ez the vertical one (tension positive). xx is the film's Sn fraction, cc the top layer's. ets is the relative lattice expansion per unit Sn fraction: the stress-free lattice parameter is a₀(1 + ets·xx). ee is (a∥ − a₀)/a₀, and Rs is the prescribed degree of relaxation (0 coherent, 1 fully relaxed), so ee = Rs·ets·xx. Nn counts the atoms in a uniformly strained surface patch.
-/

open Real

namespace ElasticCostOfAddingSnTo

/-- With both in-plane strains equal to es, vertical strain ez and no shear, the elastic energy density of a cubic crystal is (Ca + Cb)·es² + 2·Cb·es·ez + Ca·ez²/2. -/
theorem cubic_energy_density_for_equal_in_plane_strains (Ca Cb es ez : ℝ) (hCa : 0 < Ca) (hCb : 0 < Cb) :
    Ca * (es ^ 2 + es ^ 2 + ez ^ 2) / 2 + Cb * (es * es + es * ez + ez * es) = (Ca + Cb) * es ^ 2 + 2 * Cb * es * ez + Ca * ez ^ 2 / 2 := by
  ring

/-- At the vertical strain −2·Cb·es/Ca of a film with a free top, the energy density equals the biaxial modulus Ca + Cb − 2·Cb²/Ca times es². -/
theorem energy_density_eq_biaxial_modulus_mul_strain_sq (Ca Cb es : ℝ) (hCa : 0 < Ca) (hCb : 0 < Cb) :
    (Ca + Cb) * es ^ 2 + 2 * Cb * es * ((-2) * Cb * es / Ca) + Ca * ((-2) * Cb * es / Ca) ^ 2 / 2 = (Ca + Cb - 2 * Cb ^ 2 / Ca) * es ^ 2 := by
  field_simp
  ring

/-- At the vertical strain −2·Cb·es/Ca, the stress along an in-plane axis equals the biaxial modulus Ca + Cb − 2·Cb²/Ca times es. -/
theorem in_plane_stress_eq_biaxial_modulus_mul_strain (Ca Cb es : ℝ) (hCa : 0 < Ca) (hCb : 0 < Cb) :
    Ca * es + Cb * es + Cb * ((-2) * Cb * es / Ca) = (Ca + Cb - 2 * Cb ^ 2 / Ca) * es := by
  ring

/-- Replacing Ge by Sn at one site of a patch of Nn atoms, at fixed in-plane lattice parameter, changes its elastic energy by −2·Vs·Ms·ets·es, linear in the strain, plus the finite-size term Vs·Ms·ets²·(1 − 2·xx)/Nn. -/
theorem elastic_cost_of_one_exchange_in_finite_patch (Vs Ms ets Nn es xx : ℝ) (hVs : 0 < Vs) (hMs : 0 < Ms) (hets : 0 < ets) (hNn : 0 < Nn)
    (hxx : 0 < xx) :
    Nn * Vs * Ms * (es - ets * (1 - xx) / Nn) ^ 2 - Nn * Vs * Ms * (es - ets * (0 - xx) / Nn) ^ 2 = (-2) * Vs * Ms * ets * es + Vs * Ms * ets ^ 2 * (1 - 2 * xx) / Nn := by
  field_simp
  ring

/-- With ee held at Rs·ets·xx, the derivative of the top layer's elastic energy per atom with respect to its Sn fraction cc, taken at cc = xx, is 2·Vs·Ms·ets²·(1 − Rs)·xx. -/
theorem composition_derivative_of_energy_at_fixed_in_plane_lattice (Vs Ms ets xx Rs : ℝ) (hVs : 0 < Vs) (hMs : 0 < Ms) (hets : 0 < ets) (hxx : 0 < xx)
    (hRs : 0 < Rs) :
    deriv (fun cc ↦ Vs * Ms * (Rs * ets * xx - ets * cc) ^ 2) xx = 2 * Vs * Ms * ets ^ 2 * (1 - Rs) * xx := by
  have hder : HasDerivAt (fun cc ↦ Vs * Ms * (Rs * ets * xx - ets * cc) ^ 2) _ xx :=
    ((((hasDerivAt_id' _).const_mul ets).const_sub (Rs * ets * xx)).fun_pow 2).const_mul (Vs * Ms)
  rw [hder.deriv]
  ring

/-- The derivative of the elastic energy per atom with respect to ee at fixed composition, taken at ee = Rs·ets·xx and multiplied by Rs·ets (the rate at which ee follows xx at constant Rs), is −2·Vs·Ms·ets²·Rs·(1 − Rs)·xx. -/
theorem in_plane_expansion_contribution_to_energy_derivative (Vs Ms ets xx Rs : ℝ) (hVs : 0 < Vs) (hMs : 0 < Ms) (hets : 0 < ets) (hxx : 0 < xx)
    (hRs : 0 < Rs) :
    Rs * ets * deriv (fun ee ↦ Vs * Ms * (ee - ets * xx) ^ 2) (Rs * ets * xx) = (-2) * Vs * Ms * ets ^ 2 * Rs * (1 - Rs) * xx := by
  have hder : HasDerivAt (fun ee ↦ Vs * Ms * (ee - ets * xx) ^ 2) _ (Rs * ets * xx) :=
    (((hasDerivAt_id' _).sub_const (ets * xx)).fun_pow 2).const_mul (Vs * Ms)
  rw [hder.deriv]
  ring

end ElasticCostOfAddingSnTo
